import Mathlib

/-!
# Capillary pairing of wetted resist lines

A grating of equal, parallel resist lines stands on a substrate, with rinse liquid filling every space to the top of the lines. Each line is a thin elastic plate, clamped at its base and free at its top, and bends with small slopes. The liquid pressure is uniform within each space.

h is the height of the lines, B the bending stiffness of a line per unit length along it, and q the difference between the liquid pressures on its two faces. g is the surface tension times the cosine of the contact angle. The capillary suction, air pressure minus liquid pressure, is 2g/s in a space of width s. For pairing, s is the width between straight lines and d the size of each line's tip displacement, with neighbours leaning in opposite directions. w is the line width and P the pitch, line plus space. The fourth power of the critical height for pairing is proportional to w³(P − w)².
-/

open Real

namespace CapillaryPairingOfWettedResistLines

/-- The deflection formula q/(24B)·(4h³z + (h − z)⁴ − h⁴) for a line under uniform load, evaluated at the top z = h, gives the tip displacement qh⁴/(8B). -/
theorem tip_displacement_under_uniform_load (q B h : ℝ) (hq : 0 < q) (hB : 0 < B) (hh : 0 < h) :
    q / (24 * B) * (4 * h ^ 3 * h + (h - h) ^ 4 - h ^ 4) = q * h ^ 4 / (8 * B) := by
  ring

/-- The derivative of the capillary suction 2g/s with respect to the width s of the space is minus the suction divided by s. -/
theorem deriv_capillary_suction_wrt_width (g s : ℝ) (hg : 0 < g) (hs : 0 < s) :
    deriv (fun s ↦ 2 * g / s) s = (-(2 * g / s)) / s := by
  have hder : HasDerivAt (fun s ↦ 2 * g / s) _ s :=
    (hasDerivAt_const _ (2 * g)).fun_div (hasDerivAt_id' _) (by positivity)
  rw [hder.deriv]
  ring

/-- The capillary suction in a narrowed space of width s − 2d minus that in a widened space of width s + 2d equals 8gd/(s² − 4d²). -/
theorem suction_difference_in_pairing (g s d : ℝ) (hg : 0 < g) (hs : 0 < s) (hd : 0 < d) (hne : s - 2 * d ≠ 0)
    (hne1 : s ^ 2 - 4 * d ^ 2 ≠ 0) :
    2 * g * (1 / (s - 2 * d) - 1 / (s + 2 * d)) = 8 * g * d / (s ^ 2 - 4 * d ^ 2) := by
  grind

/-- At fixed pitch P, the derivative of the factor w³(P − w)² with respect to the line width w is w²(P − w)(3P − 5w). -/
theorem deriv_critical_height_factor_at_fixed_pitch (w P : ℝ) (hw : 0 < w) (hP : 0 < P) :
    deriv (fun w ↦ w ^ 3 * (P - w) ^ 2) w = w ^ 2 * (P - w) * (3 * P - 5 * w) := by
  have hder : HasDerivAt (fun w ↦ w ^ 3 * (P - w) ^ 2) _ w :=
    ((hasDerivAt_id' _).fun_pow 3).fun_mul (((hasDerivAt_id' _).const_sub P).fun_pow 2)
  rw [hder.deriv]
  ring

end CapillaryPairingOfWettedResistLines
